import Mathlib

/-!
# Inverting a Fermi dyad: coupling, detuning, error propagation and mixed rotational constants

Two isolated vibrational states of equal symmetry, one bright and one dark (no transition dipole), are coupled by a constant real W ≠ 0. Here w is |W|, d is the detuning δ (unmixed bright minus dark energy), and s is the splitting √(δ² + 4W²). The intensity ratio r is the upper band's squared transition dipole divided by the lower band's, (s + δ)/(s − δ). The inversion formulas are δ = s(r − 1)/(r + 1) and |W| = s√r/(1 + r). The upper and lower levels have bright fractions (1 ± δ/s)/2.

Rotation adds bb·z and bd·z to the unmixed energies, where bb and bd are the bright and dark rotational constants and z = J(J + 1) is treated as continuous. Measured from the mean vibrational energy, the levels are (bb + bd)z/2 ± √((d + (bb − bd)z)² + 4w²)/2. The theorems take s, r, d, w, bb and bd positive.
-/

open Real

namespace InvertingAFermiDyadCouplingDetuning

/-- The detuning and coupling given by the inversion formulas satisfy δ² + 4W² = s². -/
theorem inversion_reproduces_splitting (s r : ℝ) (hs : 0 < s) (hr : 0 < r) :
    (s * (r - 1) / (r + 1)) ^ 2 + 4 * (s * √r / (1 + r)) ^ 2 = s ^ 2 := by
  field_simp
  rw [Real.sq_sqrt (by positivity)]
  ring

/-- The detuning given by the inversion formula satisfies (s + δ)/(s − δ) = r, provided the denominator is nonzero. -/
theorem inversion_reproduces_intensity_ratio (s r : ℝ) (hs : 0 < s) (hr : 0 < r) (hne : s - s * (r - 1) / (r + 1) ≠ 0) :
    (s + s * (r - 1) / (r + 1)) / (s - s * (r - 1) / (r + 1)) = r := by
  field_simp
  ring

/-- At fixed splitting, the logarithmic derivative of the inverted coupling with respect to the intensity ratio, (r/|W|) ∂|W|/∂r, equals −δ/(2s). -/
theorem coupling_log_sensitivity_to_intensity_ratio (s r : ℝ) (hs : 0 < s) (hr : 0 < r) :
    r * deriv (fun r ↦ s * √r / (1 + r)) r / (s * √r / (1 + r)) = (-(s * (r - 1) / (r + 1))) / (2 * s) := by
  have hder : HasDerivAt (fun r ↦ s * √r / (1 + r)) _ r :=
    (((hasDerivAt_id' _).sqrt (by positivity)).const_mul s).fun_div ((hasDerivAt_id' _).const_add 1) (by positivity)
  rw [hder.deriv]
  field_simp
  rw [Real.sq_sqrt (by positivity)]
  ring

/-- At fixed splitting, the detuning and coupling given by the inversion formulas satisfy r ∂δ/∂r = 2W²/s. -/
theorem detuning_sensitivity_to_intensity_ratio (s r : ℝ) (hs : 0 < s) (hr : 0 < r) :
    r * deriv (fun r ↦ s * (r - 1) / (r + 1)) r = 2 * (s * √r / (1 + r)) ^ 2 / s := by
  have hder : HasDerivAt (fun r ↦ s * (r - 1) / (r + 1)) _ r :=
    (((hasDerivAt_id' _).sub_const 1).const_mul s).fun_div ((hasDerivAt_id' _).add_const 1) (by positivity)
  rw [hder.deriv]
  field_simp
  rw [Real.sq_sqrt (by positivity)]
  ring

/-- For positive detuning, the quotient of d/(2s) and 2w²/(sd), the magnitudes of the relative sensitivities of coupling and detuning to the intensity ratio, equals (d/(2w))². -/
theorem sensitivity_ratio_eq_scaled_detuning_squared (d w s : ℝ) (hd : 0 < d) (hw : 0 < w) (hs : 0 < s) :
    d / (2 * s) / (2 * w ^ 2 / (s * d)) = (d / (2 * w)) ^ 2 := by
  field_simp

/-- For positive detuning, the slope of the upper level with respect to z = J(J + 1) at z = 0 is the mean of the bright and dark rotational constants with weights (1 + d/s)/2 and (1 − d/s)/2 respectively, where s = √(d² + 4w²). -/
theorem upper_rotational_constant_eq_weighted_mean (d w bb bd : ℝ) (hd : 0 < d) (hw : 0 < w) (hbb : 0 < bb) (hbd : 0 < bd) :
    deriv (fun z ↦ (bb + bd) * z / 2 + √((d + (bb - bd) * z) ^ 2 + 4 * w ^ 2) / 2) 0 = (1 + d / √(d ^ 2 + 4 * w ^ 2)) * bb / 2 + (1 - d / √(d ^ 2 + 4 * w ^ 2)) * bd / 2 := by
  have hder : HasDerivAt (fun z ↦ (bb + bd) * z / 2 + √((d + (bb - bd) * z) ^ 2 + 4 * w ^ 2) / 2) _ 0 :=
    (((hasDerivAt_id' _).const_mul (bb + bd)).div_const 2).fun_add (((((((hasDerivAt_id' _).const_mul (bb - bd)).const_add d).fun_pow 2).add_const (4 * w ^ 2)).sqrt (by positivity)).div_const 2)
  rw [hder.deriv]
  ring

/-- For positive detuning, the slope of the lower level with respect to z = J(J + 1) at z = 0 is the mean of the bright and dark rotational constants with weights (1 − d/s)/2 and (1 + d/s)/2 respectively, where s = √(d² + 4w²). -/
theorem lower_rotational_constant_eq_weighted_mean (d w bb bd : ℝ) (hd : 0 < d) (hw : 0 < w) (hbb : 0 < bb) (hbd : 0 < bd) :
    deriv (fun z ↦ (bb + bd) * z / 2 - √((d + (bb - bd) * z) ^ 2 + 4 * w ^ 2) / 2) 0 = (1 - d / √(d ^ 2 + 4 * w ^ 2)) * bb / 2 + (1 + d / √(d ^ 2 + 4 * w ^ 2)) * bd / 2 := by
  have hder : HasDerivAt (fun z ↦ (bb + bd) * z / 2 - √((d + (bb - bd) * z) ^ 2 + 4 * w ^ 2) / 2) _ 0 :=
    (((hasDerivAt_id' _).const_mul (bb + bd)).div_const 2).fun_sub (((((((hasDerivAt_id' _).const_mul (bb - bd)).const_add d).fun_pow 2).add_const (4 * w ^ 2)).sqrt (by positivity)).div_const 2)
  rw [hder.deriv]
  ring

end InvertingAFermiDyadCouplingDetuning
